import Mathlib

/-!
# Hot-electron injection in an exponential drain field

Hot electrons in a memory cell's channel cross an oxide barrier of energy Bs. At distance y from the drain junction the lateral field is E = Eₘ·exp(−y/ls), with decay length ls and potential drop Vs = Eₘ·ls. Kinetic energies es are assumed distributed as g = exp(−es/W)/W, where W = qs·E·Lms, qs is the elementary charge and Lms the energy-loss mean free path; Ws is W at the junction. After isotropic redirection, an electron of energy Bs(1+t), t > 0, escapes with probability f = (1−1/√(1+t))/2 ≥ t/4 − 3t²/16. To leading order in 1/u, with u = Bs/Ws, the injection efficiency η₀ is proportional to ls·exp(−u)/u², and the injection width is ls/u. In the sensitivities, z is the ratio of the varied parameter (Eₘ or ls) to a reference value, and us is u at z = 1.
-/

open Real

namespace HotElectronInjectionInAnExponential

/-- With the local energy scale W = Ws·exp(−y/ls), the derivative of exp(−es/W) with respect to the position y, at fixed energy es, equals −es/ls times the energy distribution g = exp(−es/W)/W. -/
theorem position_derivative_of_energy_tail (y Ws ls es : ℝ) (hy : 0 < y) (hWs : 0 < Ws) (hls : 0 < ls) (hes : 0 < es) :
    deriv (fun y ↦ exp ((-es) / (Ws * exp ((-y) / ls)))) y = (-(es / ls)) * exp ((-es) / (Ws * exp ((-y) / ls))) / (Ws * exp ((-y) / ls)) := by
  have hder : HasDerivAt (fun y ↦ exp ((-es) / (Ws * exp ((-y) / ls)))) _ y :=
    ((hasDerivAt_const _ (-es)).fun_div (((hasDerivAt_id' _).fun_neg.div_const ls).exp.const_mul Ws) (by positivity)).exp
  rw [hder.deriv]
  field_simp
  ring

/-- Twice the lower bound on the escape probability, t/2 − 3t²/8, exceeds (1+t)(t/2 − 7t²/8) by exactly 7t³/8, where t is the relative excess energy above the barrier. -/
theorem escape_bound_cubic_remainder (t : ℝ) (ht : 0 < t) :
    t / 2 - 3 * t ^ 2 / 8 - (1 + t) * (t / 2 - 7 * t ^ 2 / 8) = 7 * t ^ 3 / 8 := by
  ring

/-- When the peak field is scaled by z at fixed decay length, η₀ is proportional to z²·exp(−us/z). The derivative of the logarithm of this expression with respect to ln z is u + 2, where u = us/z. -/
theorem efficiency_sensitivity_to_peak_field (z us : ℝ) (hz : 0 < z) (hus : 0 < us) :
    z * deriv (fun z ↦ log (z ^ 2 * exp ((-us) / z))) z = us / z + 2 := by
  have hder : HasDerivAt (fun z ↦ log (z ^ 2 * exp ((-us) / z))) _ z :=
    (((hasDerivAt_id' _).fun_pow 2).fun_mul ((hasDerivAt_const _ (-us)).fun_div (hasDerivAt_id' _) (by positivity)).exp).log (by positivity)
  rw [hder.deriv]
  field_simp
  ring

/-- When the decay length is scaled by z at fixed potential drop, η₀ is proportional to z·exp(−u)/u² with u = us·z. The derivative of the logarithm of this expression with respect to ln z is −(u + 1). -/
theorem efficiency_sensitivity_to_decay_length_at_fixed_drop (z us : ℝ) (hz : 0 < z) (hus : 0 < us) :
    z * deriv (fun z ↦ log (z * exp ((-us) * z) / (us * z) ^ 2)) z = -(us * z + 1) := by
  have hder : HasDerivAt (fun z ↦ log (z * exp ((-us) * z) / (us * z) ^ 2)) _ z :=
    (((hasDerivAt_id' _).fun_mul ((hasDerivAt_id' _).const_mul (-us)).exp).fun_div (((hasDerivAt_id' _).const_mul us).fun_pow 2) (by positivity)).log (by positivity)
  rw [hder.deriv]
  field_simp
  ring

/-- With the peak field written as Vs/ls, the injection width ls/u equals qs·Vs·Lms/Bs. -/
theorem injection_width_in_terms_of_potential_drop (Bs ls qs Vs Lms : ℝ) (hBs : 0 < Bs) (hls : 0 < ls) (hqs : 0 < qs) (hVs : 0 < Vs)
    (hLms : 0 < Lms) :
    ls / (Bs / (qs * (Vs / ls) * Lms)) = qs * Vs * Lms / Bs := by
  field_simp

/-- At fixed potential drop Vs, the derivative of the injection width ls/u with respect to the decay length ls is zero. -/
theorem injection_width_independent_of_decay_length_at_fixed_drop (Bs ls qs Vs Lms : ℝ) (hBs : 0 < Bs) (hls : 0 < ls) (hqs : 0 < qs) (hVs : 0 < Vs)
    (hLms : 0 < Lms) :
    deriv (fun ls ↦ ls / (Bs / (qs * (Vs / ls) * Lms))) ls = 0 := by
  have hder : HasDerivAt (fun ls ↦ ls / (Bs / (qs * (Vs / ls) * Lms))) _ ls :=
    (hasDerivAt_id' _).fun_div ((hasDerivAt_const _ Bs).fun_div ((((hasDerivAt_const _ Vs).fun_div (hasDerivAt_id' _) (by positivity)).const_mul qs).mul_const Lms) (by positivity)) (by positivity)
  rw [hder.deriv]
  field_simp
  ring

end HotElectronInjectionInAnExponential
